import Mathlib

/-!
# Rotational barrier of a diatomic molecule with a C₆ and C₈ tail

A rotating diatomic molecule in a single ¹Σ⁺ state has, at large internuclear distance R, the effective potential V(R) = D − Ca/R⁶ − Cb/R⁸ + Ltwo/R². Here D is the energy of the separated atoms at rest, and Ca and Cb are the positive coefficients C₆ and C₈ of the two attractive terms. Ltwo = ħ²J(J+1)/(2μ) is the centrifugal coefficient, an energy times a squared length, with rotational quantum number J treated as continuous and reduced mass μ. The positive distance r is the radius of the rotational barrier, and Etwo is the barrier height V(r) − D, measured from the separated atoms. The expressions for Ltwo and Etwo in terms of r enter as hypotheses. The derivative is taken with respect to the internuclear distance at fixed Ca and Cb.
-/

open Real

namespace RotationalBarrierOfADiatomicMolecule

/-- If Ltwo = 3Ca/r⁴ + 4Cb/r⁶, the derivative of Ca/R⁶ + Cb/R⁸ with respect to R at R = r equals −2·Ltwo/r³, the slope of the centrifugal term. This is the condition for the effective potential to be stationary at r. -/
theorem attractive_and_centrifugal_slopes_cancel_at_barrier_radius (r Ca Cb Ltwo : ℝ) (hr : 0 < r) (hCa : 0 < Ca) (hCb : 0 < Cb)
    (eLtwo : Ltwo = 3 * Ca / r ^ 4 + 4 * Cb / r ^ 6) :
    deriv (fun r ↦ Ca / r ^ 6 + Cb / r ^ 8) r = (-2) * Ltwo / r ^ 3 := by
  subst eLtwo
  have hder : HasDerivAt (fun r ↦ Ca / r ^ 6 + Cb / r ^ 8) _ r :=
    ((hasDerivAt_const _ Ca).fun_div ((hasDerivAt_id' _).fun_pow 6) (by positivity)).fun_add ((hasDerivAt_const _ Cb).fun_div ((hasDerivAt_id' _).fun_pow 8) (by positivity))
  rw [hder.deriv]
  field_simp
  ring

/-- If Ltwo = 3Ca/r⁴ + 4Cb/r⁶, the effective potential at r measured from D, Ltwo/r² − Ca/r⁶ − Cb/r⁸, equals Etwo = 2Ca/r⁶ + 3Cb/r⁸. -/
theorem barrier_height_in_terms_of_barrier_radius (r Ca Cb Etwo Ltwo : ℝ) (hr : 0 < r) (hCa : 0 < Ca) (hCb : 0 < Cb)
    (eEtwo : Etwo = 2 * Ca / r ^ 6 + 3 * Cb / r ^ 8)
    (eLtwo : Ltwo = 3 * Ca / r ^ 4 + 4 * Cb / r ^ 6) :
    Ltwo / r ^ 2 - Ca / r ^ 6 - Cb / r ^ 8 = Etwo := by
  subst eLtwo eEtwo
  ring

end RotationalBarrierOfADiatomicMolecule
